import Mathlib

/-!
# Adatom density on an island and growth of the island area

Circular, equal islands one layer high grow on a flat terrace while atoms are deposited. Nothing desorbs, and each island collects all atoms deposited in its own cell, whose area is the inverse of the island density. Adatoms on top of an island diffuse and leave by crossing its edge; their density there is taken as steady, before any second-layer nucleus exists.

The area of one adsorption site is the unit of area, and its square root the unit of length. F is the deposition rate per site, D the diffusion coefficient of the adatoms, R the island radius and r the distance from the island centre. The length l is D divided by k, where k times the adatom density at the edge is the rate of downward crossing per unit length of edge. Nd is the number of islands per site, and t the time since growth began from radius zero.
-/

open Real

namespace AdatomDensityOnAnIslandAnd

/-- For the adatom density F(R² − r²)/(4D) + FRl/(2D), the outward diffusion current at the edge r = R equals the crossing current, D/l times the density there. -/
theorem adatom_density_satisfies_edge_condition (R l D F : ℝ) (hR : 0 < R) (hl : 0 < l) (hD : 0 < D) (hF : 0 < F) :
    (-D) * deriv (fun r ↦ F * (R ^ 2 - r ^ 2) / (4 * D) + F * R * l / (2 * D)) R = D * (F * (R ^ 2 - R ^ 2) / (4 * D) + F * R * l / (2 * D)) / l := by
  have hder : HasDerivAt (fun r ↦ F * (R ^ 2 - r ^ 2) / (4 * D) + F * R * l / (2 * D)) _ R :=
    (((((hasDerivAt_id' _).fun_pow 2).const_sub (R ^ 2)).const_mul F).div_const (4 * D)).add_const (F * R * l / (2 * D))
  rw [hder.deriv]
  field_simp
  ring

/-- An island whose radius at time t is √(Ft/(π Nd)) grows in area at the rate F/Nd. -/
theorem island_area_growth_rate (F Nd t : ℝ) (hF : 0 < F) (hNd : 0 < Nd) (ht : 0 < t) :
    deriv (fun t ↦ π * (√(F * t / (π * Nd))) ^ 2) t = F / Nd := by
  have hder : HasDerivAt (fun t ↦ π * (√(F * t / (π * Nd))) ^ 2) _ t :=
    (((((hasDerivAt_id' _).const_mul F).div_const (π * Nd)).sqrt (by positivity)).fun_pow 2).const_mul π
  rw [hder.deriv]
  field_simp
  ring

end AdatomDensityOnAnIslandAnd
